import Mathlib

/-!
# Etchant profile and mid-depth recess in a laminated slit

A slit of width w and depth H cuts through Ru layers and inert spacers. Metal covers the fraction f of both sidewalls, and the floor is inert. Etchant of concentration c diffuses in with diffusivity D, and the metal takes it up at the flux kc. For small recesses, the steady one-dimensional profile relative to the bath concentration is cosh(p(1 − z))/cosh p. Here p = √(2fkH²/(Dw)) is dimensionless, and z is the distance from the mouth divided by H, so the floor is at z = 1.

Each layer's recess is proportional to the local concentration. X is the recess of the top layer, placed at the mouth, and Y that of the bottom layer, placed at the floor. The profile predicts the mid-depth recess g = √(Y(X + Y)/2), whose derivatives carry the reading errors of X and Y into g.
-/

open Real

namespace EtchantProfileAndMidDepthRecess

/-- For p > 0, the relative concentration cosh(p(1 − z))/cosh p has zero derivative with respect to the scaled depth z at the floor, z = 1. -/
theorem concentration_gradient_vanishes_at_floor (p : ℝ) (hp : 0 < p) :
    deriv (fun z ↦ cosh (p * (1 - z)) / cosh p) 1 = 0 := by
  have hder : HasDerivAt (fun z ↦ cosh (p * (1 - z)) / cosh p) _ 1 :=
    (((hasDerivAt_id' _).const_sub 1).const_mul p).cosh.div_const (cosh p)
  rw [hder.deriv]
  norm_num

/-- For positive top and bottom recesses X and Y, the derivative of the predicted mid-depth recess g = √(Y(X + Y)/2) with respect to Y, at fixed X, is (X + 2Y)/(4g). -/
theorem deriv_predicted_middle_recess_wrt_bottom_recess (X Y : ℝ) (hX : 0 < X) (hY : 0 < Y) :
    deriv (fun Y ↦ √(Y * (X + Y) / 2)) Y = (X + 2 * Y) / (4 * √(Y * (X + Y) / 2)) := by
  have hder : HasDerivAt (fun Y ↦ √(Y * (X + Y) / 2)) _ Y :=
    (((hasDerivAt_id' _).fun_mul ((hasDerivAt_id' _).const_add X)).div_const 2).sqrt (by positivity)
  rw [hder.deriv]
  ring

end EtchantProfileAndMidDepthRecess
